import Mathlib

/-!
# Diffuse reaction layer in the thermal oxidation of silicon: sealed edge and rate error

In planar thermal oxidation of silicon, oxidant diffuses by Fick's law, with diffusion coefficient Ds, into a reacting layer of width ws. The depth x runs from the oxide side (x = 0) to the silicon side (x = ws), where the flux vanishes. Transport is quasi-stationary. The consumption per unit volume and time is (ks/ws)·C, where C is the oxidant concentration and ks is the surface rate constant of the sharp-interface model. The resulting profile is C(x)/C(0) = cosh((ws − x)/√(Ds·ws/ks))/cosh(√(ks·ws/Ds)).

The effective rate constant k_eff is the flux entering at x = 0 divided by C(0). With g = ks/k_eff, the relative rate error is 1 − 1/g. The symbol es is the Damköhler number ks·ws/Ds, and 1 + es/3 is an upper bound on g, which is not proved here.
-/

open Real

namespace DiffuseReactionLayerInTheThermal

/-- For positive ws, ks and Ds, the derivative of the normalised concentration profile C(x)/C(0) with respect to the depth x is zero at the silicon-side edge x = ws. -/
theorem concentration_slope_vanishes_at_sealed_edge (ws ks Ds : ℝ) (hws : 0 < ws) (hks : 0 < ks) (hDs : 0 < Ds) :
    deriv (fun x ↦ cosh ((ws - x) / √(Ds * ws / ks)) / cosh (√(ks * ws / Ds))) ws = 0 := by
  have hder : HasDerivAt (fun x ↦ cosh ((ws - x) / √(Ds * ws / ks)) / cosh (√(ks * ws / Ds))) _ ws :=
    (((hasDerivAt_id' _).const_sub ws).div_const (√(Ds * ws / ks))).cosh.div_const (cosh (√(ks * ws / Ds)))
  rw [hder.deriv]
  norm_num

/-- For a positive Damköhler number es, the expression 1 − 1/g for the relative rate error, evaluated at g = 1 + es/3, equals es/(3 + es). -/
theorem rate_error_expression_at_ratio_bound (es : ℝ) (hes : 0 < es) :
    1 - 1 / (1 + es / 3) = es / (3 + es) := by
  field_simp
  ring

end DiffuseReactionLayerInTheThermal
